import Mathlib

/-!
# Wolfsberg–Helmholz levels of a two-centre bond, with and without the overlap matrix

Two equivalent, real, normalised basis functions, such as the carbon 2p functions of ethylene's π bond, have overlap s (physically 0 < s < 1). The one-electron Hamiltonian matrix H has diagonal elements α = −a, with a > 0, and the Wolfsberg–Helmholz off-diagonal element β = k·s·α, with a constant k > 0. With the overlap matrix S, the secular equation det(H−E·S) = 0 gives the correct levels: Ep = −a(1+ks)/(1+s) for the symmetric (bonding) combination and Em = −a(1−ks)/(1−s) for the antisymmetric (antibonding) one. Wrongly replacing S by the unit matrix gives the corresponding wrong levels Ewp = −a(1+ks) and Ewm = −a(1−ks). These level formulas are taken as premises. One identity concerns the secular equation for unequal atoms, whose diagonal elements differ.
-/

open Real

namespace WolfsbergHelmholzLevelsOfATwo

/-- At k = 1, the wrong antibonding level lies 2as above the wrong bonding level. -/
theorem wrong_splitting_at_k_one (a s : ℝ) (ha : 0 < a) (hs : 0 < s) :
    (-a) * (1 - 1 * s) - (-a) * (1 + 1 * s) = 2 * a * s := by
  ring

/-- The bonding stabilisation α − Ep equals a(k−1)s/(1+s). -/
theorem bonding_stabilisation (a k s Ep : ℝ) (ha : 0 < a) (hk : 0 < k) (hs : 0 < s)
    (eEp : Ep = (-a) * (1 + k * s) / (1 + s)) :
    (-a) - Ep = a * (k - 1) * s / (1 + s) := by
  subst eEp
  field_simp
  ring

/-- For s ≠ 1, the antibonding shift Em − α equals a(k−1)s/(1−s). -/
theorem antibonding_shift (a k s Em : ℝ) (ha : 0 < a) (hk : 0 < k) (hs : 0 < s) (hne : 1 - s ≠ 0)
    (eEm : Em = (-a) * (1 - k * s) / (1 - s)) :
    Em + a = a * (k - 1) * s / (1 - s) := by
  subst eEm
  field_simp
  ring

/-- For s ≠ 1 and a nonzero bonding stabilisation, the antibonding shift divided by the bonding stabilisation is (1+s)/(1−s), independent of a and k. -/
theorem ratio_of_antibonding_shift_to_bonding_stabilisation (a k s Em Ep : ℝ) (ha : 0 < a) (hk : 0 < k) (hs : 0 < s) (hne : 1 - s ≠ 0)
    (hne1 : (-a) - Ep ≠ 0) (eEm : Em = (-a) * (1 - k * s) / (1 - s))
    (eEp : Ep = (-a) * (1 + k * s) / (1 + s)) :
    (Em + a) / ((-a) - Ep) = (1 + s) / (1 - s) := by
  subst eEp eEm
  grind

/-- For s ≠ 1, the gap Em − Ep between the correct levels equals 2a(k−1)s/(1−s²). -/
theorem bonding_antibonding_gap (a k s Em Ep : ℝ) (ha : 0 < a) (hk : 0 < k) (hs : 0 < s) (hne : 1 - s ≠ 0)
    (hne1 : 1 - s ^ 2 ≠ 0) (eEm : Em = (-a) * (1 - k * s) / (1 - s))
    (eEp : Ep = (-a) * (1 + k * s) / (1 + s)) :
    Em - Ep = 2 * a * (k - 1) * s / (1 - s ^ 2) := by
  subst eEp eEm
  field_simp
  ring

/-- With two electrons in each orbital and s ≠ 1, the sum of the occupied levels, 2(Ep+Em), minus 4α equals 4a(k−1)s²/(1−s²). -/
theorem four_electron_level_sum_excess (a k s Em Ep : ℝ) (ha : 0 < a) (hk : 0 < k) (hs : 0 < s) (hne : 1 - s ≠ 0)
    (hne1 : 1 - s ^ 2 ≠ 0) (eEm : Em = (-a) * (1 - k * s) / (1 - s))
    (eEp : Ep = (-a) * (1 + k * s) / (1 + s)) :
    2 * (Ep + Em) + 4 * a = 4 * a * (k - 1) * s ^ 2 / (1 - s ^ 2) := by
  subst eEp eEm
  field_simp
  ring

/-- The expression (1−ks²)² − (1−s²)(1−k²s²), which occurs in the discriminant of the secular equation for unequal atoms, equals (k−1)²s². -/
theorem discriminant_identity_for_unequal_atoms (k s : ℝ) (hk : 0 < k) (hs : 0 < s) :
    (1 - k * s ^ 2) ^ 2 - (1 - s ^ 2) * (1 - k ^ 2 * s ^ 2) = (k - 1) ^ 2 * s ^ 2 := by
  ring

/-- The wrong bonding level minus the correct one equals s times the correct bonding level. -/
theorem error_of_wrong_bonding_level (a k s Ep Ewp : ℝ) (ha : 0 < a) (hk : 0 < k) (hs : 0 < s)
    (eEp : Ep = (-a) * (1 + k * s) / (1 + s)) (eEwp : Ewp = (-a) * (1 + k * s)) :
    Ewp - Ep = s * Ep := by
  subst eEwp eEp
  field_simp
  ring

/-- For s ≠ 1, the wrong antibonding level minus the correct one equals −s times the correct antibonding level. -/
theorem error_of_wrong_antibonding_level (a k s Em Ewm : ℝ) (ha : 0 < a) (hk : 0 < k) (hs : 0 < s) (hne : 1 - s ≠ 0)
    (eEm : Em = (-a) * (1 - k * s) / (1 - s)) (eEwm : Ewm = (-a) * (1 - k * s)) :
    Ewm - Em = (-s) * Em := by
  subst eEwm eEm
  field_simp
  ring

/-- For k ≠ 1, the wrong bonding stabilisation α − Ewp divided by the correct, nonzero stabilisation α − Ep equals k(1+s)/(k−1). -/
theorem ratio_of_wrong_to_correct_stabilisation (a k s Ep Ewp : ℝ) (ha : 0 < a) (hk : 0 < k) (hs : 0 < s) (hne : (-a) - Ep ≠ 0)
    (hne1 : k - 1 ≠ 0) (eEp : Ep = (-a) * (1 + k * s) / (1 + s))
    (eEwp : Ewp = (-a) * (1 + k * s)) :
    ((-a) - Ewp) / ((-a) - Ep) = k * (1 + s) / (k - 1) := by
  subst eEwp eEp
  grind

end WolfsbergHelmholzLevelsOfATwo
